import Mathlib

/-!
# Flash temperature of a non-ideal solvent mixture

A liquid mixture lies under air saturated with its vapours, an ideal gas at pressure P. A flame needs complete adiabatic combustion to reach the temperature u. One mole of unburned gas holds ya and yb moles of flammable vapours, yw of nonflammable vapour, and air. Per mole, heating to u takes ha, hb, hw and hair (air), and burning at u releases Qa and Qb. La and Lb are the vapours' lower flammability limits in air, as mole fractions.

The liquid of n1 and n2 moles has excess Gibbs energy R·ws·n1·n2/(n1 + n2), with ws constant. For one component at temperature t, ta is the pure flash temperature, k the constant enthalpy of vaporisation over R, q the other component's mole fraction, and g the activity coefficient times p/(P·L), with pure vapour pressure p and lower limit L. For g, all gases share one constant heat capacity.
-/

open Real

namespace FlashTemperatureOfANonIdeal

/-- The surplus heat per mole of unburned gas, after heating to u and burning there, equals hair times (ya/La + yb/Lb − 1 − yw(hw/hair − 1)). -/
theorem surplus_heat_in_terms_of_flammability_limits (ya yb yw Qa Qb ha hb hw hair La Lb : ℝ) (hya : 0 < ya) (hyb : 0 < yb) (hyw : 0 < yw)
    (hQa : 0 < Qa) (hQb : 0 < Qb) (hha : 0 < ha) (hhb : 0 < hb) (hhw : 0 < hw)
    (hhair : 0 < hair) (hne : Qa - ha + hair ≠ 0) (hne1 : Qb - hb + hair ≠ 0) (hne2 : La ≠ 0)
    (hne3 : Lb ≠ 0) (eLa : La = hair / (Qa - ha + hair)) (eLb : Lb = hair / (Qb - hb + hair)) :
    ya * Qa + yb * Qb - ya * ha - yb * hb - yw * hw - (1 - ya - yb - yw) * hair = hair * (ya / La + yb / Lb - 1 - yw * (hw / hair - 1)) := by
  subst eLb eLa
  field_simp
  ring

/-- The derivative of the liquid's excess Gibbs energy, divided by R, with respect to n1 is ws times the square of the mole fraction of component 2. -/
theorem deriv_excess_gibbs_energy_wrt_n1 (n1 n2 ws : ℝ) (hn1 : 0 < n1) (hn2 : 0 < n2) (hws : 0 < ws) :
    deriv (fun n1 ↦ ws * n1 * n2 / (n1 + n2)) n1 = ws * (n2 / (n1 + n2)) ^ 2 := by
  have hder : HasDerivAt (fun n1 ↦ ws * n1 * n2 / (n1 + n2)) _ n1 :=
    (((hasDerivAt_id' _).const_mul ws).mul_const n2).fun_div ((hasDerivAt_id' _).add_const n2) (by positivity)
  rw [hder.deriv]
  field_simp
  ring

/-- The derivative of the liquid's excess Gibbs energy, divided by R, with respect to n2 is ws times the square of the mole fraction of component 1. -/
theorem deriv_excess_gibbs_energy_wrt_n2 (n1 n2 ws : ℝ) (hn1 : 0 < n1) (hn2 : 0 < n2) (hws : 0 < ws) :
    deriv (fun n2 ↦ ws * n1 * n2 / (n1 + n2)) n2 = ws * (n1 / (n1 + n2)) ^ 2 := by
  have hder : HasDerivAt (fun n2 ↦ ws * n1 * n2 / (n1 + n2)) _ n2 :=
    ((hasDerivAt_id' _).const_mul (ws * n1)).fun_div ((hasDerivAt_id' _).const_add n1) (by positivity)
  rw [hder.deriv]
  field_simp
  ring

/-- At fixed composition, the derivative of g with respect to temperature, divided by g, is (k − ws·q²)/t² + 1/(u − t). -/
theorem relative_temperature_derivative_of_flash_term (ws t ta k u q g : ℝ) (hws : 0 < ws) (ht : 0 < t) (hta : 0 < ta) (hk : 0 < k)
    (hu : 0 < u) (hq : 0 < q) (hne : u - t ≠ 0) (hne1 : g ≠ 0)
    (eg : g = (u - ta) / (u - t) * exp (k * (1 / ta - 1 / t) + ws * q ^ 2 / t)) :
    deriv (fun t ↦ (u - ta) / (u - t) * exp (k * (1 / ta - 1 / t) + ws * q ^ 2 / t)) t / g = (k - ws * q ^ 2) / t ^ 2 + 1 / (u - t) := by
  subst eg
  have hder : HasDerivAt (fun t ↦ (u - ta) / (u - t) * exp (k * (1 / ta - 1 / t) + ws * q ^ 2 / t)) _ t :=
    ((hasDerivAt_const _ (u - ta)).fun_div ((hasDerivAt_id' _).const_sub u) hne).fun_mul (((((hasDerivAt_const _ 1).fun_div (hasDerivAt_id' _) (by positivity)).const_sub (1 / ta)).const_mul k).fun_add ((hasDerivAt_const _ (ws * q ^ 2)).fun_div (hasDerivAt_id' _) (by positivity))).exp
  rw [hder.deriv]
  grind

end FlashTemperatureOfANonIdeal
